import Mathlib

/-!
# True level of a memory cell given a noisy reading

A memory cell is programmed once and then read. Its true level x is Gaussian with mean m and variance P. The reading y is the true level plus Gaussian noise of mean zero and variance Q, independent of the true level. The signed deviation of the reading from the programmed mean is d = y − m, and s is the distance from the reading of two true levels, y − s and y + s, that are compared. For repeated reads of an unchanged level, n is the number of reads and q the noise variance of a single read. The noise of each read is independent of the others and of the true level, so the average of the reads has noise variance q/n.
-/

open Real

namespace TrueLevelOfAMemoryCell

/-- Twice the negative exponent of the joint density of true level and reading is the sum of two terms. One is the squared deviation of x from m + P(y − m)/(P + Q), divided by PQ/(P + Q), and the other is (y − m)²/(P + Q), which does not contain x. -/
theorem joint_exponent_complete_square (x y m P Q : ℝ) (hP : 0 < P) (hQ : 0 < Q) :
    (x - m) ^ 2 / P + (y - x) ^ 2 / Q = (x - m - P * (y - m) / (P + Q)) ^ 2 * (P + Q) / (P * Q) + (y - m) ^ 2 / (P + Q) := by
  field_simp
  ring

/-- The exponent in the ratio of the joint density at true level y − s to that at y + s, for the same reading y, simplifies to 2sd/P. -/
theorem density_ratio_exponent_below_vs_above_reading (d s P : ℝ) (hP : 0 < P) :
    ((d + s) ^ 2 - (d - s) ^ 2) / (2 * P) = 2 * s * d / P := by
  ring

/-- With the noise variance q/n of an average of n reads, the residual variance of the true level takes the form Pq/(nP + q). -/
theorem residual_variance_of_averaged_reads (P q n : ℝ) (hP : 0 < P) (hq : 0 < q) (hn : 0 < n) :
    P * (q / n) / (P + q / n) = P * q / (n * P + q) := by
  field_simp

end TrueLevelOfAMemoryCell
